import Mathlib

/-!
# Hole accumulation in p-type silicon under a charged oxide

Negative charge on and beneath an oxide film draws holes to the surface of p-type silicon with acceptor density N and permittivity ε. The holes form an ideal gas at temperature T, all acceptors are ionised, and electrons are left out. The elementary charge is q > 0, and k is Boltzmann's constant.

v = −qψ/(kT), where ψ is the potential at the silicon surface relative to the deep interior. √(2(exp v − 1 − v)) is the magnitude of the silicon charge per area, in units of √(εkTN). Dividing it by exp v − 1 gives the inverse differential capacitance of the silicon per area, in units of √(kT/(εq²N)).

w = p/N − 1 is the relative excess of the local hole density p. (1 + w) log(1 + w) − w is the excess free energy of the holes per volume, in units of kTN, with the silicon interior as reservoir.
-/

open Real

namespace HoleAccumulationInPTypeSilicon

/-- In accumulation, the scaled inverse capacitance of the silicon equals 2 divided by the scaled charge magnitude, times the factor 1 − v/(exp v − 1). -/
theorem inverse_capacitance_eq_charge_form (v : ℝ) (hv : 0 < v) (hne : exp v - 1 ≠ 0) (hne1 : √(2 * (exp v - 1 - v)) ≠ 0) :
    √(2 * (exp v - 1 - v)) / (exp v - 1) = 2 / √(2 * (exp v - 1 - v)) * (1 - v / (exp v - 1)) := by
  grind

/-- For a positive hole excess w, the derivative of the scaled free energy density of the holes with respect to w is log(1 + w). -/
theorem deriv_hole_free_energy (w : ℝ) (hw : 0 < w) :
    deriv (fun w ↦ (1 + w) * log (1 + w) - w) w = log (1 + w) := by
  have hder : HasDerivAt (fun w ↦ (1 + w) * log (1 + w) - w) _ w :=
    (((hasDerivAt_id' _).const_add 1).fun_mul (((hasDerivAt_id' _).const_add 1).log (by positivity))).fun_sub (hasDerivAt_id' _)
  rw [hder.deriv]
  field_simp
  ring

/-- For a positive hole excess w, w times the derivative of the scaled free energy density of the holes, minus that density itself, equals w − log(1 + w). -/
theorem legendre_transform_hole_free_energy (w : ℝ) (hw : 0 < w) :
    w * deriv (fun w ↦ (1 + w) * log (1 + w) - w) w - ((1 + w) * log (1 + w) - w) = w - log (1 + w) := by
  have hder : HasDerivAt (fun w ↦ (1 + w) * log (1 + w) - w) _ w :=
    (((hasDerivAt_id' _).const_add 1).fun_mul (((hasDerivAt_id' _).const_add 1).log (by positivity))).fun_sub (hasDerivAt_id' _)
  rw [hder.deriv]
  field_simp
  ring

end HoleAccumulationInPTypeSilicon
